import Mathlib

/-!
# Overlap of the source disc and the shifted pupil in the imaging of a line grating

A thin grating of pitch p is imaged in focus with scalar light of wavelength λ through an ideal circular pupil of numerical aperture NA. Directions are measured as direction sines divided by NA, so the pupil has radius 1. The source is a uniform disc of mutually incoherent points; its radius s ≤ 1 is the partial coherence factor. The grating's normalised frequency is u = λ/(p·NA). The linear transmission cross-coefficient is the fraction of the source inside a unit disc whose centre is at distance u from the source centre.

For 1 − s < u < 1 + s the two circles cross. Let α and β be the angles, at the source centre and the shifted pupil's centre respectively, between the line of centres and a crossing point. The law of cosines gives cos α = (u² + s² − 1)/(2us) and cos β = (u² + 1 − s²)/(2u).
-/

open Real

namespace OverlapOfTheSourceDiscAnd

/-- For positive u and s, the law-of-cosines expressions for cos α and cos β satisfy s·cos α + cos β = u. Where the circles cross, this says that the signed distances from the two centres to the common chord add up to the normalised frequency. -/
theorem signed_distances_to_chord_sum_to_frequency (u s : ℝ) (hu : 0 < u) (hs : 0 < s) :
    s * (u ^ 2 + s ^ 2 - 1) / (2 * u * s) + (u ^ 2 + 1 - s ^ 2) / (2 * u) = u := by
  field_simp
  ring

/-- For positive u and s, the law-of-cosines expressions for cos α and cos β satisfy s²(1 − cos²α) = 1 − cos²β. Where the circles cross, this says that the squared half-length of the common chord is the same whether computed from the source circle or from the shifted pupil circle. -/
theorem squared_half_chord_same_from_source_and_pupil (u s : ℝ) (hu : 0 < u) (hs : 0 < s) :
    s ^ 2 * (1 - ((u ^ 2 + s ^ 2 - 1) / (2 * u * s)) ^ 2) = 1 - ((u ^ 2 + 1 - s ^ 2) / (2 * u)) ^ 2 := by
  field_simp
  ring

end OverlapOfTheSourceDiscAnd
